import Mathlib

/-!
# Shear under a spherical wafer support pin: surface value and scaling

A spherical pin tip of radius r presses with load F on a wafer, without friction or adhesion. Both bodies are treated as homogeneous, isotropic, linearly elastic half-spaces. The Hertz contact has radius a and peak pressure p₀. On the pin axis at depth z = ζa, the shear (half the difference of the extreme principal stresses) is p₀f(ζ), where

f(ζ) = 3/[4(1 + ζ²)] − (1 + v)(1 − ζ arccot ζ)/2,

v is the wafer's Poisson ratio and arccot ζ = π/2 − arctan ζ. The largest shear in the wafer is τ_max.

Multiplying all coordinates of a contact solution by lam and all displacements by mu1 gives another solution, with stresses multiplied by mu1/lam, tip radius by lam²/mu1 and load by mu1·lam. The formula for f and these scale factors are taken as premises.
-/

open Real

namespace ShearUnderASphericalWaferSupport

/-- For a positive Poisson ratio v, the factor f that gives the shear on the pin axis in units of the peak pressure equals (1 − 2v)/4 at the surface, ζ = 0. -/
theorem axial_shear_factor_at_surface (v : ℝ) (hv : 0 < v) (hne : 4 * (1 + 0 ^ 2) ≠ 0) :
    3 / (4 * (1 + 0 ^ 2)) - (1 + v) * (1 - 0 * (π / 2 - arctan 0)) / 2 = (1 - 2 * v) / 4 := by
  ring

/-- For positive lam and mu1, the cube of the stress factor mu1/lam times the square of the tip radius factor lam²/mu1, divided by the load factor mu1·lam, equals 1. This is the factor by which the rescaling multiplies τ_max³r²/F. -/
theorem scale_factors_cancel_in_shear_cubed_radius_squared_over_load (lam mu1 : ℝ) (hlam : 0 < lam) (hmu1 : 0 < mu1) :
    (mu1 / lam) ^ 3 * (lam ^ 2 / mu1) ^ 2 / (mu1 * lam) = 1 := by
  field_simp

end ShearUnderASphericalWaferSupport
